import Mathlib

/-!
# Meissner moment of a superconducting sphere in the London model

A vortex-free superconducting sphere of radius R and penetration depth λ obeys the local, isotropic London equation in a uniform applied field H₀. The vector potential is azimuthal, with magnitude f(r) sin θ, where r is the distance from the centre and θ the angle from the field. Inside, f = C g(r/λ), with g(u) = (u cosh u − sinh u)/u². Outside, f = μ₀(H₀r/2 + m/(4πr²)), where m is the sphere's magnetic moment. Both f and f′ are continuous at r = R; matching f′ + 2f/r gives C = (3/2)μ₀H₀R/sinh x.

In the theorems, u = r/λ and x = R/λ are positive, gu is g(u), and Fx is the screening function F(x) = 1 − (3/x) coth x + 3/x².
-/

open Real

namespace MeissnerMomentOfASuperconductingSphere

/-- For u > 0, the radial profile g of the vector potential inside the sphere satisfies g′(u) + 2g(u)/u = sinh u/u. -/
theorem radial_profile_deriv_add_two_mul_div_eq_sinh_div (u gu : ℝ) (hu : 0 < u) (egu : gu = (u * cosh u - sinh u) / u ^ 2) :
    deriv (fun u ↦ (u * cosh u - sinh u) / u ^ 2) u + 2 * gu / u = sinh u / u := by
  subst egu
  have hder : HasDerivAt (fun u ↦ (u * cosh u - sinh u) / u ^ 2) _ u :=
    (((hasDerivAt_id' _).fun_mul (hasDerivAt_id' _).cosh).fun_sub (hasDerivAt_id' _).sinh).fun_div ((hasDerivAt_id' _).fun_pow 2) (by positivity)
  rw [hder.deriv]
  field_simp
  ring

/-- The expression for m/(H₀λ³) given by continuity of f at the surface, 4πx²[(3/2)(x/sinh x) g(x) − x/2], equals −2πx³F(x). -/
theorem matched_moment_eq_screening_function_form (x Fx : ℝ) (hx : 0 < x) (eFx : Fx = 1 - 3 * cosh x / (x * sinh x) + 3 / x ^ 2) :
    4 * π * x ^ 2 * (3 / 2 * x / sinh x * ((x * cosh x - sinh x) / x ^ 2) - x / 2) = (-2) * π * x ^ 3 * Fx := by
  subst eFx
  field_simp
  ring

/-- For u > 0, the derivative of u² sinh u − 3u cosh u + 3 sinh u with respect to u is u³g(u), the interior radial profile weighted by u³. -/
theorem antiderivative_of_cube_mul_radial_profile (u gu : ℝ) (hu : 0 < u) (egu : gu = (u * cosh u - sinh u) / u ^ 2) :
    deriv (fun u ↦ u ^ 2 * sinh u - 3 * u * cosh u + 3 * sinh u) u = u ^ 3 * gu := by
  subst egu
  have hder : HasDerivAt (fun u ↦ u ^ 2 * sinh u - 3 * u * cosh u + 3 * sinh u) _ u :=
    ((((hasDerivAt_id' _).fun_pow 2).fun_mul (hasDerivAt_id' _).sinh).fun_sub (((hasDerivAt_id' _).const_mul 3).fun_mul (hasDerivAt_id' _).cosh)).fun_add ((hasDerivAt_id' _).sinh.const_mul 3)
  rw [hder.deriv]
  field_simp
  ring

end MeissnerMomentOfASuperconductingSphere
